import Mathlib

/-!
# Phase and wave-direction projections of the scattering vector in a (3+2)-dimensional modulated crystal

A tetragonal crystal with cell edge a, a model of akermanite-type Ca₂CoSi₂O₇, is modulated by longitudinal waves with wave vectors q₁ = α(a* + b*) and q₂ = α(−a* + b*); aq is α. Reciprocal vectors carry no factor 2π. In the layer l = 0, a reflection has main indices hh, kk and satellite indices m1, m2, all four taken here as positive reals. Its scattering vector S = hh·a* + kk·b* + m1·q₁ + m2·q₂ has components Sx, Sy along a*, b* (its Cartesian components times a). A superspace point has fractional coordinates X, Y along the cell edges a, b, and x4, x5 along the two additional axes. Its physical position is r, and its internal coordinates are t₁ = x4 − aq(X + Y) and t₂ = x5 − aq(Y − X). Finally, s1 = (hh + kk)/2 + aq·m1 and s2 = (kk − hh)/2 + aq·m2.
-/

open Real

namespace PhaseAndWaveDirectionProjectionsOf

/-- For positive indices in the layer l = 0, the superspace phase S·r + m1·t₁ + m2·t₂ (in units of 2π) equals hh·X + kk·Y + m1·x4 + m2·x5. The terms containing aq cancel. -/
theorem superspace_phase_eq_indices_times_fractional_coordinates (m1 m2 hh kk X Y aq x4 x5 Sx Sy : ℝ) (hm1 : 0 < m1) (hm2 : 0 < m2) (hhh : 0 < hh)
    (hkk : 0 < kk) (eSx : Sx = hh + aq * (m1 - m2)) (eSy : Sy = kk + aq * (m1 + m2)) :
    Sx * X + Sy * Y + m1 * (x4 - aq * (X + Y)) + m2 * (x5 - aq * (Y - X)) = hh * X + kk * Y + m1 * x4 + m2 * x5 := by
  subst eSy eSx
  ring

/-- For positive indices, a times the projection of S on the polarisation direction (1,1,0)/√2 of the first wave, (Sx + Sy)/√2, equals √2·s1. -/
theorem scattering_vector_projection_on_first_wave_direction (m1 m2 hh kk aq Sx Sy s1 : ℝ) (hm1 : 0 < m1) (hm2 : 0 < m2) (hhh : 0 < hh) (hkk : 0 < kk)
    (eSx : Sx = hh + aq * (m1 - m2)) (eSy : Sy = kk + aq * (m1 + m2))
    (es1 : s1 = (hh + kk) / 2 + aq * m1) :
    (Sx + Sy) / √2 = √2 * s1 := by
  subst es1 eSy eSx
  field_simp
  rw [Real.sq_sqrt (by positivity)]
  ring

/-- For positive indices, a times the projection of S on the polarisation direction (−1,1,0)/√2 of the second wave, (Sy − Sx)/√2, equals √2·s2. -/
theorem scattering_vector_projection_on_second_wave_direction (m1 m2 hh kk aq Sx Sy s2 : ℝ) (hm1 : 0 < m1) (hm2 : 0 < m2) (hhh : 0 < hh) (hkk : 0 < kk)
    (eSx : Sx = hh + aq * (m1 - m2)) (eSy : Sy = kk + aq * (m1 + m2))
    (es2 : s2 = (kk - hh) / 2 + aq * m2) :
    (Sy - Sx) / √2 = √2 * s2 := by
  subst es2 eSy eSx
  field_simp
  rw [Real.sq_sqrt (by positivity)]
  ring

end PhaseAndWaveDirectionProjectionsOf
